import Mathlib

/-!
# Dilution titration of a plating suppressor: concentration formula and endpoint errors

A plating bath with suppressor concentration sc is added to a volume sV0 of additive-free electrolyte until the normalised copper stripping charge falls to a chosen level, reached at cell concentration sce. Volumes add, mixing is uniform, no suppressor is lost, and the charge is a strictly decreasing function of the cell's suppressor concentration sx alone. sv is the added volume, sV its endpoint value (in the doubling theorem, any added volume), and sw the excess concentration sc − sce. In the calibration run, a standard of concentration scs reaches the same level at added volume sVs. sd is the volume by which the bath or calibration endpoint is reported late. In the Langmuir model, sK is the adsorption constant, and covered surface plates at sr times the rate of bare surface. All variables are positive.
-/

open Real

namespace DilutionTitrationOfAPlatingSuppressor

/-- The derivative of the cell concentration sc·sv/(sV0 + sv) with respect to the added volume sv is sc·sV0/(sV0 + sv)². -/
theorem cell_concentration_deriv_added_volume (sv sV0 sc : ℝ) (hsv : 0 < sv) (hsV0 : 0 < sV0) (hsc : 0 < sc) :
    deriv (fun sv ↦ sc * sv / (sV0 + sv)) sv = sc * sV0 / (sV0 + sv) ^ 2 := by
  have hder : HasDerivAt (fun sv ↦ sc * sv / (sV0 + sv)) _ sv :=
    ((hasDerivAt_id' _).const_mul sc).fun_div ((hasDerivAt_id' _).const_add sV0) (by positivity)
  rw [hder.deriv]
  ring

/-- Doubling the added volume from sV to 2·sV multiplies the cell concentration by 2(sV0 + sV)/(sV0 + 2·sV). -/
theorem cell_concentration_ratio_on_doubling_added_volume (sV sV0 sc : ℝ) (hsV : 0 < sV) (hsV0 : 0 < sV0) (hsc : 0 < sc) :
    sc * (2 * sV) / (sV0 + 2 * sV) / (sc * sV / (sV0 + sV)) = 2 * (sV0 + sV) / (sV0 + 2 * sV) := by
  field_simp

/-- Adding a volume sV of a bath of concentration sce·(sV0 + sV)/sV brings the cell concentration to sce. -/
theorem titration_formula_gives_endpoint_concentration (sV sV0 sce : ℝ) (hsV : 0 < sV) (hsV0 : 0 < sV0) (hsce : 0 < sce) :
    sce * (sV0 + sV) / sV * sV / (sV0 + sV) = sce := by
  field_simp

/-- Adding a volume sce·sV0/sw of a bath of concentration sce + sw brings the cell concentration to sce. -/
theorem endpoint_volume_gives_endpoint_concentration (sV0 sce sw : ℝ) (hsV0 : 0 < sV0) (hsce : 0 < sce) (hsw : 0 < sw) :
    (sce + sw) * (sce * sV0 / sw) / (sV0 + sce * sV0 / sw) = sce := by
  field_simp
  ring

/-- If the bath endpoint is reported late by sd, the dilution factor (sV0 + sV)/sV, to which the calculated bath concentration is proportional, has the relative error −sV0·sd/((sV0 + sV)(sV + sd)). -/
theorem relative_error_from_late_bath_endpoint (sV sV0 sd : ℝ) (hsV : 0 < sV) (hsV0 : 0 < sV0) (hsd : 0 < sd) :
    (sV0 + sV + sd) / (sV + sd) / ((sV0 + sV) / sV) - 1 = (-sV0) * sd / ((sV0 + sV) * (sV + sd)) := by
  field_simp
  ring

/-- The derivative of the logarithm of the calculated bath concentration sce·(sV0 + sV)/sV with respect to the endpoint volume sV is −sV0/(sV·(sV0 + sV)). -/
theorem log_bath_concentration_deriv_endpoint_volume (sV sV0 sce : ℝ) (hsV : 0 < sV) (hsV0 : 0 < sV0) (hsce : 0 < sce) :
    deriv (fun sV ↦ log (sce * (sV0 + sV) / sV)) sV = (-sV0) / (sV * (sV0 + sV)) := by
  have hder : HasDerivAt (fun sV ↦ log (sce * (sV0 + sV) / sV)) _ sV :=
    ((((hasDerivAt_id' _).const_add sV0).const_mul sce).fun_div (hasDerivAt_id' _) (by positivity)).log (by positivity)
  rw [hder.deriv]
  field_simp
  ring

/-- The finite relative error from a bath endpoint late by sd, multiplied by 1 + sd/sV, equals the linearised error −sV0·sd/(sV·(sV0 + sV)). -/
theorem linearised_error_eq_finite_error_times_factor (sV sV0 sd : ℝ) (hsV : 0 < sV) (hsV0 : 0 < sV0) (hsd : 0 < sd) :
    (-sV0) * sd / ((sV0 + sV) * (sV + sd)) * (1 + sd / sV) = (-sV0) * sd / (sV * (sV0 + sV)) := by
  field_simp

/-- At the endpoint sV = sce·sV0/sw of a bath of concentration sce + sw, the volume-error coefficient sV0/(sV·(sV0 + sV)) equals sw²/((sce + sw)·sce·sV0). -/
theorem error_coefficient_in_terms_of_concentrations (sV0 sce sw : ℝ) (hsV0 : 0 < sV0) (hsce : 0 < sce) (hsw : 0 < sw) :
    sV0 / (sce * sV0 / sw * (sV0 + sce * sV0 / sw)) = sw ^ 2 / ((sce + sw) * sce * sV0) := by
  field_simp
  ring

/-- The derivative of the volume-error coefficient (sc − sce)²/(sc·sce·sV0) with respect to the bath concentration sc is (sc² − sce²)/(sc²·sce·sV0). -/
theorem error_coefficient_deriv_bath_concentration (sV0 sc sce : ℝ) (hsV0 : 0 < sV0) (hsc : 0 < sc) (hsce : 0 < sce) :
    deriv (fun sc ↦ (sc - sce) ^ 2 / (sc * sce * sV0)) sc = (sc ^ 2 - sce ^ 2) / (sc ^ 2 * sce * sV0) := by
  have hder : HasDerivAt (fun sc ↦ (sc - sce) ^ 2 / (sc * sce * sV0)) _ sc :=
    (((hasDerivAt_id' _).sub_const sce).fun_pow 2).fun_div (((hasDerivAt_id' _).mul_const sce).mul_const sV0) (by positivity)
  rw [hder.deriv]
  field_simp
  ring

/-- If the calibration endpoint is reported late by sd, the fraction sVs/(sV0 + sVs), to which the calibrated value of sce is proportional, has the relative error sV0·sd/(sVs·(sV0 + sVs + sd)). -/
theorem relative_error_from_late_calibration_endpoint (sV0 sd sVs : ℝ) (hsV0 : 0 < sV0) (hsd : 0 < sd) (hsVs : 0 < sVs) :
    (sVs + sd) / (sV0 + sVs + sd) / (sVs / (sV0 + sVs)) - 1 = sV0 * sd / (sVs * (sV0 + sVs + sd)) := by
  field_simp
  ring

/-- The derivative of the logarithm of the calibration concentration scs·sVs/(sV0 + sVs) with respect to the standard's endpoint volume sVs is sV0/(sVs·(sV0 + sVs)). -/
theorem log_calibration_concentration_deriv_endpoint_volume (sV0 sVs scs : ℝ) (hsV0 : 0 < sV0) (hsVs : 0 < sVs) (hscs : 0 < scs) :
    deriv (fun sVs ↦ log (scs * sVs / (sV0 + sVs))) sVs = sV0 / (sVs * (sV0 + sVs)) := by
  have hder : HasDerivAt (fun sVs ↦ log (scs * sVs / (sV0 + sVs))) _ sVs :=
    (((hasDerivAt_id' _).const_mul scs).fun_div ((hasDerivAt_id' _).const_add sV0) (by positivity)).log (by positivity)
  rw [hder.deriv]
  field_simp
  ring

/-- With Langmuir coverage θ = sK·sx/(1 + sK·sx), the contributions 1 − θ of bare surface and sr·θ of covered surface to the normalised charge add up to sr + (1 − sr)/(1 + sK·sx). -/
theorem langmuir_response_from_bare_and_covered_surface (sK sx sr : ℝ) (hsK : 0 < sK) (hsx : 0 < sx) (hsr : 0 < sr) :
    1 - sK * sx / (1 + sK * sx) + sr * sK * sx / (1 + sK * sx) = sr + (1 - sr) / (1 + sK * sx) := by
  field_simp
  ring

end DilutionTitrationOfAPlatingSuppressor
